import Mathlib

/-!
# Prediction error of six- and four-parameter wafer grids fitted to a ring of marks

A linear grid is fitted by unweighted least squares to Ns ≥ 3 alignment marks evenly spaced on a wafer-centred circle of radius Rs. Each mark is read once per axis, with independent zero-mean errors of standard deviation ss. The point (x, y) lies at distance r from the centre. The true displacement is linear: two translations, common scale error, common rotation, As (half the difference of scale errors, x minus y) and Bs (half the difference of counterclockwise grid-line rotations, x minus y); gs = √(As² + Bs²) is the anisotropy. The six-parameter fit includes all coefficients; the four-parameter fit omits As and Bs. Taken as given: the prediction error (fitted minus true displacement) has per-axis variance ss²(1 + 2r²/Rs²)/Ns with six parameters and ss²(1 + r²/Rs²)/Ns with four; its mean is zero with six and −(As·x + Bs·y, Bs·x − As·y) with four.
-/

open Real

namespace PredictionErrorOfSixAndFour

/-- At distance r > 0 from the centre, the ratio of the six-parameter to the four-parameter per-axis variance, (1 + 2r²/Rs²)/(1 + r²/Rs²), equals 2 − 1/(1 + r²/Rs²). -/
theorem variance_ratio_six_to_four_parameters (Rs r : ℝ) (hRs : 0 < Rs) (hr : 0 < r) :
    (1 + 2 * r ^ 2 / Rs ^ 2) / (1 + r ^ 2 / Rs ^ 2) = 2 - 1 / (1 + r ^ 2 / Rs ^ 2) := by
  field_simp
  ring

/-- The squared length of the bias vector of the four-parameter fit equals the squared anisotropy As² + Bs² times the squared distance x² + y² from the centre. -/
theorem four_parameter_bias_squared_length (x y As Bs : ℝ) :
    (As * x + Bs * y) ^ 2 + (Bs * x - As * y) ^ 2 = (As ^ 2 + Bs ^ 2) * (x ^ 2 + y ^ 2) := by
  ring

/-- The axis-averaged mean-square error of the four-parameter fit, its variance plus gs²r²/2, minus the per-axis variance of the six-parameter fit equals (r²/2)·(gs² − 2ss²/(Ns·Rs²)). -/
theorem mean_square_error_four_minus_six_parameters (Ns Rs ss gs r : ℝ) (hNs : 0 < Ns) (hRs : 0 < Rs) (hss : 0 < ss) (hgs : 0 < gs)
    (hr : 0 < r) :
    ss ^ 2 * (1 + r ^ 2 / Rs ^ 2) / Ns + gs ^ 2 * r ^ 2 / 2 - ss ^ 2 * (1 + 2 * r ^ 2 / Rs ^ 2) / Ns = r ^ 2 / 2 * (gs ^ 2 - 2 * ss ^ 2 / (Ns * Rs ^ 2)) := by
  ring

end PredictionErrorOfSixAndFour
